import Mathlib

/-!
# Photoelectron asymmetry at a Cooper minimum

Weak, linearly polarised light ejects one electron from an unpolarised level with orbital angular momentum l. The electron moves nonrelativistically in a central potential with a Coulomb tail; the light acts in the electric dipole approximation, and spin–orbit coupling is neglected. The electron leaves in partial waves l + 1 and l − 1, with real radial dipole integrals R₊ and R₋ and phases δ₊ and δ₋.

The angular distribution is proportional to 1 + βP, where β is the asymmetry parameter, P = P₂(cos θ) is the second Legendre polynomial, and θ is the angle between the polarisation and the emission direction. The symbol c is cos(δ₊ − δ₋). In the formula for β, numerator and denominator are divided by R₋², and the explicit 0 is the value of R₊/R₋. The theorems take l, P and c as positive real numbers.
-/

open Real

namespace PhotoelectronAsymmetryAtACooperMinimum

/-- Subtracting the angular sums of the l + 1 and l − 1 waves from the total angular sum leaves the interference part 6l(l + 1)P, with no isotropic term. All sums are multiplied by the common factor 12π(2l + 1). -/
theorem interference_angular_sum_from_total (l P : ℝ) (hl : 0 < l) (hP : 0 < P) :
    (2 * l + 1) ^ 2 * (1 + 2 * P) - (l + 1) * (2 * l + 1 + (l + 2) * P) - l * (2 * l + 1 + (l - 1) * P) = 6 * l * (l + 1) * P := by
  ring

/-- When R₊ is zero and R₋ is not, the Cooper–Zare formula for β gives (l − 1)/(2l + 1), which does not depend on c. -/
theorem asymmetry_parameter_at_cooper_minimum (l c : ℝ) (hl : 0 < l) (hc : 0 < c) (hne : (2 * l + 1) * (l + (l + 1) * 0 ^ 2) ≠ 0) :
    (l * (l - 1) + (l + 1) * (l + 2) * 0 ^ 2 - 6 * l * (l + 1) * 0 * c) / ((2 * l + 1) * (l + (l + 1) * 0 ^ 2)) = (l - 1) / (2 * l + 1) := by
  field_simp
  ring

end PhotoelectronAsymmetryAtACooperMinimum
